import Mathlib

/-!
# Charging of the two nodes of an SRAM cell after a charge loss

An SRAM cell in hold mode is modelled as two identical cross-coupled inverters, each driving a node of constant capacitance C. Node 1 rests at the supply voltage Vdd and node 2 at 0, until a charge of magnitude Q is removed from node 1 in an instant. Each inverter switches abruptly: while its input is below the switching voltage, it pulls its output towards Vdd through a conductance G. The theorems concern the interval in which both nodes are below the switching voltage, so that both are being charged.

Here x = t/τ is the time t since the charge removal in units of τ = C/G, and q = Q/(C·Vdd) is the removed charge in units of C·Vdd. Voltages are in units of Vdd. The voltage of node 1 is 1 − q·exp(−x), and that of node 2 is 1 − exp(−x).
-/

open Real

namespace ChargingOfTheTwoNodesOf

/-- The derivative of the node 1 voltage 1 − q·exp(−x) with respect to the scaled time x equals the supply voltage, 1 in these units, minus the node 1 voltage. -/
theorem node_one_voltage_satisfies_charging_equation (x q : ℝ) (hx : 0 < x) (hq : 0 < q) :
    deriv (fun x ↦ 1 - q * exp (-x)) x = 1 - (1 - q * exp (-x)) := by
  have hder : HasDerivAt (fun x ↦ 1 - q * exp (-x)) _ x :=
    ((hasDerivAt_id' _).fun_neg.exp.const_mul q).const_sub 1
  rw [hder.deriv]
  ring

/-- The derivative of the node 2 voltage 1 − exp(−x) with respect to the scaled time x equals the supply voltage, 1 in these units, minus the node 2 voltage. -/
theorem node_two_voltage_satisfies_charging_equation (x : ℝ) (hx : 0 < x) :
    deriv (fun x ↦ 1 - exp (-x)) x = 1 - (1 - exp (-x)) := by
  have hder : HasDerivAt (fun x ↦ 1 - exp (-x)) _ x :=
    (hasDerivAt_id' _).fun_neg.exp.const_sub 1
  rw [hder.deriv]
  ring

end ChargingOfTheTwoNodesOf
